import Mathlib

/-!
# Contact loss and optimum finger pitch on a solar cell

The front of a uniformly illuminated solar cell is a conducting oxide sheet with straight parallel metal fingers. sp is the pitch of the fingers, centre to centre, and wd is the width of a finger. rct is the specific contact resistance between metal and sheet (resistance times area), and the contact current is spread evenly over wd. Jm and Vm are the current density and voltage at maximum power without grid losses. Fractional losses refer to the power of the cell without shading or resistance.

At fixed finger width and line resistance, the total fractional loss is k·sp² + B·sp + wd/sp, for sheet, finger plus contact, and shading. Here k is the sheet resistance times Jm/(12·Vm). p is the pitch at which the derivative of this loss with respect to sp vanishes, so B = wd/p² − 2·k·p.
-/

open Real

namespace ContactLossAndOptimumFingerPitch

/-- The Joule heat in the finger contact per unit finger length, divided by the reference power Jm·Vm·sp per unit length, equals rct·sp·Jm/(wd·Vm). -/
theorem contact_heat_fraction (sp wd rct Jm Vm : ℝ) (hsp : 0 < sp) (hwd : 0 < wd) (hrct : 0 < rct) (hJm : 0 < Jm)
    (hVm : 0 < Vm) :
    wd * rct * (Jm * sp / wd) ^ 2 / (Jm * Vm * sp) = rct * sp * Jm / (wd * Vm) := by
  field_simp

/-- The total fractional loss at pitch sp minus that at the stationary pitch p equals (sp − p)² times k + wd/(sp·p²). -/
theorem excess_loss_eq_square_mul (sp wd k p : ℝ) (hsp : 0 < sp) (hwd : 0 < wd) (hk : 0 < k) (hp : 0 < p) :
    k * sp ^ 2 + (wd / p ^ 2 - 2 * k * p) * sp + wd / sp - k * p ^ 2 - (wd / p ^ 2 - 2 * k * p) * p - wd / p = (sp - p) ^ 2 * (k + wd / (sp * p ^ 2)) := by
  field_simp
  ring

/-- When current enters the sheet only in the open gap sp − wd, the optimum condition for sheet and shading loss contains the product (sp − wd)²·(sp + wd/2). Twice this product is expanded here in powers of pitch and finger width. -/
theorem open_gap_pitch_polynomial_expansion (sp wd : ℝ) (hsp : 0 < sp) (hwd : 0 < wd) :
    (sp - wd) ^ 2 * (2 * sp + wd) = 2 * sp ^ 3 - 3 * wd * sp ^ 2 + wd ^ 3 := by
  ring

end ContactLossAndOptimumFingerPitch
